import Mathlib

/-!
# Lateral SiGe recess by fluorine with a flux-matched slit mouth

Fluorine atoms from a plasma diffuse into a slit of height h between two parallel walls and etch the SiGe front at depth X. The diffusivity D is constant, each wall removes a flux w·n at fluorine density n, and the density profile is quasi-steady. At the mouth, the total inward flux equals that supplied by a Maxwellian plasma, with an angular density inside that is linear in the direction cosine.

The decay length is L = √(Dh/(2w)), and z = X/L. The front consumes the flux kp·n(X), v is the mean speed of the atoms, and p is the fraction of atoms striking the front that react. The dimensionless front and mouth parameters are b = kp·L/D and bet = 2D/(v·L).
-/

open Real

namespace LateralSigeRecessByFluorineWith

/-- Divided by 1 + b·bet, the depth expression of the recess law with the mouth included takes the form of the law without the mouth term, with b replaced by (b + bet)/(1 + b·bet). -/
theorem recess_law_with_mouth_has_reference_form (b bet z : ℝ) (hb : 0 < b) (hbet : 0 < bet) (hz : 0 < z) :
    (sinh z + b * (cosh z - 1) + bet * (cosh z + b * sinh z - 1)) / (1 + b * bet) = sinh z + (b + bet) / (1 + b * bet) * (cosh z - 1) := by
  field_simp
  ring

/-- If kp = (v/4)·p/(1 − p/2), then the mouth-corrected rate factor at zero depth, kp/(1 + 2kp/v), equals the bare-surface value p·v/4. -/
theorem zero_depth_rate_factor_eq_bare_surface (v p kp : ℝ) (hv : 0 < v) (hp : 0 < p) (hne : 1 - p / 2 ≠ 0) (hne1 : 1 + 2 * kp / v ≠ 0)
    (ekp : kp = v / 4 * p / (1 - p / 2)) :
    kp / (1 + 2 * kp / v) = p * v / 4 := by
  subst ekp
  grind

end LateralSigeRecessByFluorineWith
